import Mathlib

/-!
# Laplace-transformed density of a slanted vapour beam between two posts

A steady, parallel, collisionless vapour beam enters the gap between two posts of equal height. The gap is treated as bottomless. Atoms enter through its mouth, level with the post tops, with uniform number density dens. The wall on the source side emits none. The angle between the beam and the substrate normal is th, and pos is the horizontal distance from the source-side wall, in the direction in which the atoms travel. The density of atoms in flight is Laplace-transformed over the depth s below the post tops, with weight exp(−p·s) and transform variable p > 0. Nt is the transformed density at pos, given by dens·(1 − exp(−p·pos·cos th/sin th))/p.
-/

open Real

namespace LaplaceTransformedDensityOfASlanted

/-- The given transformed density satisfies the Laplace-transformed steady-state conservation equation for the atoms in flight, sin th · dNt/dpos + cos th · (p·Nt − dens) = 0. -/
theorem transformed_density_satisfies_conservation_equation (pos p dens th Nt : ℝ) (hpos : 0 < pos) (hp : 0 < p) (hdens : 0 < dens) (hth : 0 < th)
    (hne : sin th ≠ 0) (eNt : Nt = dens * (1 - exp ((-p) * pos * cos th / sin th)) / p) :
    sin th * deriv (fun pos ↦ dens * (1 - exp ((-p) * pos * cos th / sin th)) / p) pos + cos th * (p * Nt - dens) = 0 := by
  subst eNt
  have hder : HasDerivAt (fun pos ↦ dens * (1 - exp ((-p) * pos * cos th / sin th)) / p) _ pos :=
    ((((((hasDerivAt_id' _).const_mul (-p)).mul_const (cos th)).div_const (sin th)).exp.const_sub 1).const_mul dens).div_const p
  rw [hder.deriv]
  field_simp
  ring

/-- The given transformed density is zero at the source-side wall, pos = 0. -/
theorem transformed_density_zero_at_source_side_wall (p dens th : ℝ) (hp : 0 < p) (hdens : 0 < dens) (hth : 0 < th) (hne : sin th ≠ 0) :
    dens * (1 - exp ((-p) * 0 * cos th / sin th)) / p = 0 := by
  norm_num

end LaplaceTransformedDensityOfASlanted
